import Mathlib

/-!
# The PGG exchange kernel of the uniform electron gas: Bessel and polynomial identities

The Petersilka–Gossmann–Gross (PGG) exchange kernel follows from linearising the Slater potential with the same-spin pair correlation frozen at its ground-state value. For a spin-unpolarised uniform electron gas at zero temperature, without correlation and in atomic units, it is f(R) = −(9/(2R))·[j₁(x)/x]². Here x = k_F·R, with k_F the Fermi wave number and R the distance; j1x is the spherical Bessel function j₁(x), and j₀(x) = sin x/x.

At wave number q = 2k_F·Q its Fourier transform is −6π[J(−Q) − J(Q)]/(k_F²·Q), where J(s) = ∫₀¹ A′(P)·ln|P − s| dP and A(P) = P²/2 − P³/2 + P⁵/10. The integration variable P is a wave number divided by 2k_F. The symbol ss is s, AP is A(P), As is A(s), and quo is the polynomial form of (A(P) − A(s))/(P − s). Integration by parts gives J(s) a term (1/10 − A(s))·ln|1 − s|.
-/

open Real

namespace ThePggExchangeKernelOfThe

/-- For x > 0, the derivative of j₀(x)² + j₁(x)² with respect to x equals −4·j₁(x)²/x. -/
theorem deriv_spherical_bessel_sum_of_squares (x j1x : ℝ) (hx : 0 < x) (ej1x : j1x = (sin x - x * cos x) / x ^ 2) :
    deriv (fun x ↦ (sin x / x) ^ 2 + ((sin x - x * cos x) / x ^ 2) ^ 2) x = (-4) * j1x ^ 2 / x := by
  subst ej1x
  have hder : HasDerivAt (fun x ↦ (sin x / x) ^ 2 + ((sin x - x * cos x) / x ^ 2) ^ 2) _ x :=
    (((hasDerivAt_id' _).sin.fun_div (hasDerivAt_id' _) (by positivity)).fun_pow 2).fun_add ((((hasDerivAt_id' _).sin.fun_sub ((hasDerivAt_id' _).fun_mul (hasDerivAt_id' _).cos)).fun_div ((hasDerivAt_id' _).fun_pow 2) (by positivity)).fun_pow 2)
  rw [hder.deriv]
  grind

/-- For P > 0, the difference A(P) − A(s) equals P − s times the polynomial (P + s)/2 − (P² + Ps + s²)/2 + (P⁴ + P³s + P²s² + Ps³ + s⁴)/10. -/
theorem antiderivative_difference_factorization (P ss AP As quo : ℝ) (hP : 0 < P) (eAP : AP = P ^ 2 / 2 - P ^ 3 / 2 + P ^ 5 / 10)
    (eAs : As = ss ^ 2 / 2 - ss ^ 3 / 2 + ss ^ 5 / 10)
    (equo : quo = (P + ss) / 2 - (P ^ 2 + P * ss + ss ^ 2) / 2 + (P ^ 4 + P ^ 3 * ss + P ^ 2 * ss ^ 2 + P * ss ^ 3 + ss ^ 4) / 10) :
    quo * (P - ss) = AP - As := by
  subst equo eAs eAP
  ring

/-- The coefficient 1/10 − A(s) of ln|1 − s| factors as (1 − s)³(1 + 3s + s²)/10, so it has a triple zero at s = 1. -/
theorem log_coefficient_has_triple_zero_at_one (ss As : ℝ) (eAs : As = ss ^ 2 / 2 - ss ^ 3 / 2 + ss ^ 5 / 10) :
    1 / 10 - As = (1 - ss) ^ 3 * (1 + 3 * ss + ss ^ 2) / 10 := by
  subst eAs
  ring

end ThePggExchangeKernelOfThe
